import Mathlib

/-!
# Kapitza effective potential: driven lattice, Paul trap and inverted pendulum

A particle of mass m moves in V₀ + V₁cos(wt), with drive angular frequency w. The high-frequency Kapitza potential V₀ + (∇V₁)²/(4mw²) and micromotion ∇V₁cos(wt)/(mw²) are taken as given.

Lattice: V₁ = u·cos(kx), with amplitude u and wavenumber k; y is the slow speed, hb is ħ, and ER is the recoil energy.

Linear Paul trap: V₁ = −ux²/(2k²) along the transverse coordinate x. Here u is the ion charge times the rf voltage amplitude, and k is the trap radius. The Mathieu parameter is q = 2u/(mk²w²).

Inverted pendulum: ll is the length, gg the gravitational acceleration, th the angle from the upward vertical, Aa the pivot's vertical amplitude, and Vp the effective potential. The Mathieu parameters are a = −4gg/(ll·w²) and |q| = 2Aa/ll. The approximate lower stability edge, a = −q²/2 + 7q⁴/128, is taken as given.
-/

open Real

namespace KapitzaEffectivePotentialDrivenLatticePaul

/-- The mean Kapitza potential of the lattice, u²k²/(8mw²), divided by the square of the quantum parameter η = ER/(hb·w), equals u²/(4ER), where ER = hb²k²/(2m). This ratio is independent of the drive frequency. -/
theorem lattice_kapitza_shift_div_eta_sq (w m hb u k ER : ℝ) (hw : 0 < w) (hm : 0 < m) (hhb : 0 < hb) (hu : 0 < u) (hk : 0 < k)
    (eER : ER = hb ^ 2 * k ^ 2 / (2 * m)) :
    u ^ 2 * k ^ 2 / (8 * m * w ^ 2) / (ER / (hb * w)) ^ 2 = u ^ 2 / (4 * ER) := by
  subst eER
  field_simp
  ring

/-- The mean Kapitza potential of the lattice, divided by the square of the dimensionless speed ν = ky/w, equals u²/(8my²). This ratio is independent of the drive frequency and the wavenumber. -/
theorem lattice_kapitza_shift_div_nu_sq (w m u k y : ℝ) (hw : 0 < w) (hm : 0 < m) (hu : 0 < u) (hk : 0 < k) (hy : 0 < y) :
    u ^ 2 * k ^ 2 / (8 * m * w ^ 2) / (k * y / w) ^ 2 = u ^ 2 / (8 * m * y ^ 2) := by
  field_simp

/-- Along x in the Paul trap, the rf term (dV₁/dx)²/(4mw²) of the Kapitza potential equals the harmonic potential ½mω_K²x², with ω_K = qw/(2√2). -/
theorem paul_trap_rf_term_is_harmonic (x w m u k : ℝ) (hx : 0 < x) (hw : 0 < w) (hm : 0 < m) (hu : 0 < u) (hk : 0 < k) :
    (deriv (fun x ↦ (-u) * x ^ 2 / (2 * k ^ 2)) x) ^ 2 / (4 * m * w ^ 2) = m * (2 * u / (m * k ^ 2 * w ^ 2) * w / (2 * √2)) ^ 2 * x ^ 2 / 2 := by
  have hder : HasDerivAt (fun x ↦ (-u) * x ^ 2 / (2 * k ^ 2)) _ x :=
    (((hasDerivAt_id' _).fun_pow 2).const_mul (-u)).div_const (2 * k ^ 2)
  rw [hder.deriv]
  field_simp
  rw [Real.sq_sqrt (by positivity)]
  ring

/-- In the Paul trap, the signed micromotion amplitude (dV₁/dx)/(mw²) at position x equals −qx/2. -/
theorem paul_trap_micromotion_amplitude (x w m u k : ℝ) (hx : 0 < x) (hw : 0 < w) (hm : 0 < m) (hu : 0 < u) (hk : 0 < k) :
    deriv (fun x ↦ (-u) * x ^ 2 / (2 * k ^ 2)) x / (m * w ^ 2) = (-(2 * u / (m * k ^ 2 * w ^ 2))) * x / 2 := by
  have hder : HasDerivAt (fun x ↦ (-u) * x ^ 2 / (2 * k ^ 2)) _ x :=
    (((hasDerivAt_id' _).fun_pow 2).const_mul (-u)).div_const (2 * k ^ 2)
  rw [hder.deriv]
  ring

/-- For the pendulum with V₀ = m·gg·ll·cos(th) and V₁ = −m·ll·Aa·w²·cos(th), with the gradient taken along the arc length ll·th, the Kapitza potential equals m·gg·ll·cos(th) + ¼m·Aa²w²·sin²(th). -/
theorem pendulum_effective_potential (w m gg ll Aa th Vp : ℝ) (hw : 0 < w) (hm : 0 < m) (hgg : 0 < gg) (hll : 0 < ll)
    (hAa : 0 < Aa)
    (eVp : Vp = m * gg * ll * cos th + (deriv (fun th ↦ (-m) * ll * Aa * w ^ 2 * cos th) th / ll) ^ 2 / (4 * m * w ^ 2)) :
    Vp = m * gg * ll * cos th + m * Aa ^ 2 * w ^ 2 * (sin th) ^ 2 / 4 := by
  subst eVp
  have hder : HasDerivAt (fun th ↦ (-m) * ll * Aa * w ^ 2 * cos th) _ th :=
    (hasDerivAt_id' _).cos.const_mul ((-m) * ll * Aa * w ^ 2)
  rw [hder.deriv]
  field_simp

/-- For the pendulum, the difference between a and the approximate lower stability edge −q²/2 + 7q⁴/128, multiplied by ll²w²/2, equals Aa²w²(1 − 7Aa²/(16ll²)) − 2gg·ll. -/
theorem pendulum_margin_above_lower_stability_edge (w gg ll Aa : ℝ) (hw : 0 < w) (hgg : 0 < gg) (hll : 0 < ll) (hAa : 0 < Aa) :
    ((-4) * gg / (ll * w ^ 2) - ((-(2 * Aa / ll) ^ 2) / 2 + 7 * (2 * Aa / ll) ^ 4 / 128)) * ll ^ 2 * w ^ 2 / 2 = Aa ^ 2 * w ^ 2 * (1 - 7 * Aa ^ 2 / (16 * ll ^ 2)) - 2 * gg * ll := by
  field_simp
  ring

end KapitzaEffectivePotentialDrivenLatticePaul
